import Mathlib

/-!
# Glass transition profile of a resist film with two interfaces

A flat resist film of thickness L lies on a rigid substrate. The depth z runs from the free surface (z = 0) to the substrate (z = L). Each slice has its own glass-transition temperature, which without interfaces would be the bulk value Tb. The free surface lowers it with amplitude a > 0, and the substrate raises it with amplitude b > 0. Both effects decay exponentially with the same decay length w and add, giving the profile

Tg(z) = Tb − a·exp(−z/w) + b·exp(−(L − z)/w).

With the reduced thickness u = L/w, the thickness average of this profile differs from Tb by −(a − b)·f(u), where f(u) = (1 − exp(−u))/u is the geometric factor. For thick films, dropping exp(−u) replaces f(u) by 1/u and gives an inverse-thickness law for the shift.
-/

open Real

namespace GlassTransitionProfileOfAResist

/-- For reduced thickness u > 0, replacing the geometric factor (1 − exp(−u))/u by 1/u gives a relative error of 1/(exp(u) − 1). -/
theorem relative_error_of_inverse_thickness_factor (u : ℝ) (hu : 0 < u) (hne : (1 - exp (-u)) / u ≠ 0) (hne1 : exp u - 1 ≠ 0) :
    (1 / u - (1 - exp (-u)) / u) / ((1 - exp (-u)) / u) = 1 / (exp u - 1) := by
  simp only [Real.exp_add, Real.exp_sub, Real.exp_neg]
  field_simp
  ring

/-- The derivative of the local glass-transition temperature with respect to the depth z is (a/w)·exp(−z/w) + (b/w)·exp(−(L − z)/w). -/
theorem depth_gradient_of_local_glass_transition (z L w a b Tb : ℝ) (hz : 0 < z) (hL : 0 < L) (hw : 0 < w) (ha : 0 < a) (hb : 0 < b)
    (hTb : 0 < Tb) :
    deriv (fun z ↦ Tb - a * exp ((-z) / w) + b * exp ((-(L - z)) / w)) z = a / w * exp ((-z) / w) + b / w * exp ((-(L - z)) / w) := by
  have hder : HasDerivAt (fun z ↦ Tb - a * exp ((-z) / w) + b * exp ((-(L - z)) / w)) _ z :=
    ((((hasDerivAt_id' _).fun_neg.div_const w).exp.const_mul a).const_sub Tb).fun_add ((((hasDerivAt_id' _).const_sub L).fun_neg.div_const w).exp.const_mul b)
  rw [hder.deriv]
  ring

/-- The local shift Tg(z) − Tb at the substrate (z = L) exceeds that at the free surface (z = 0) by (a + b)·(1 − exp(−L/w)). -/
theorem local_transition_difference_between_substrate_and_surface (L w a b : ℝ) (hL : 0 < L) (hw : 0 < w) (ha : 0 < a) (hb : 0 < b) :
    (-a) * exp ((-L) / w) + b * exp ((-(L - L)) / w) - ((-a) * exp ((-0) / w) + b * exp ((-(L - 0)) / w)) = (a + b) * (1 - exp ((-L) / w)) := by
  simp
  ring

end GlassTransitionProfileOfAResist
